import Mathlib

/-!
# Apparent activation energy of parallel decomposition channels of arsine

Arsine decomposes through parallel first-order Arrhenius channels with positive, temperature-independent prefactors and activation energies. Here x = 1/T is the reciprocal temperature and r the gas constant. Channels 1, 2, 3 have prefactors a1, a2, a3, activation energies b1, b2, b3 and rate constants p1, p2, p3, where p1 = a1·exp(−b1·x/r), and likewise for the others. Prefactors and rate constants are in s⁻¹.

For three channels, ks = p1 + p2 + p3 is the total rate constant and m the mean activation energy weighted by the shares p1/ks, p2/ks, p3/ks. The apparent activation energy is defined as −r·d(ln ks)/dx.

For two channels, 1 is the wall reaction and 2 the gas-phase reaction, at a common temperature and uniform concentration; a1 is proportional to the ratio of wall area to volume. The wall share is ww = p1/(p1 + p2), the gas-phase share 1 − ww.
-/

open Real

namespace ApparentActivationEnergyOfParallelDecomposition

/-- For three parallel channels, the apparent activation energy, −r times the derivative of the logarithm of the total rate constant with respect to x = 1/T, equals the share-weighted mean m of the channel activation energies. -/
theorem apparent_activation_energy_eq_share_weighted_mean (x r a1 a2 a3 b1 b2 b3 p1 p2 p3 ks m : ℝ) (hx : 0 < x) (hr : 0 < r) (ha1 : 0 < a1)
    (ha2 : 0 < a2) (ha3 : 0 < a3) (hb1 : 0 < b1) (hb2 : 0 < b2) (hb3 : 0 < b3)
    (ep1 : p1 = a1 * exp ((-b1) * x / r)) (ep2 : p2 = a2 * exp ((-b2) * x / r))
    (ep3 : p3 = a3 * exp ((-b3) * x / r)) (eks : ks = p1 + p2 + p3)
    (em : m = (p1 * b1 + p2 * b2 + p3 * b3) / ks) :
    (-r) * deriv (fun x ↦ log (a1 * exp ((-b1) * x / r) + a2 * exp ((-b2) * x / r) + a3 * exp ((-b3) * x / r))) x = m := by
  subst em eks ep3 ep2 ep1
  have hder : HasDerivAt (fun x ↦ log (a1 * exp ((-b1) * x / r) + a2 * exp ((-b2) * x / r) + a3 * exp ((-b3) * x / r))) _ x :=
    ((((((hasDerivAt_id' _).const_mul (-b1)).div_const r).exp.const_mul a1).fun_add ((((hasDerivAt_id' _).const_mul (-b2)).div_const r).exp.const_mul a2)).fun_add ((((hasDerivAt_id' _).const_mul (-b3)).div_const r).exp.const_mul a3)).log (by positivity)
  rw [hder.deriv]
  field_simp
  ring

/-- For three parallel channels, the derivative of the share p1/ks of channel 1 with respect to x = 1/T is −(p1/ks)·(b1 − m)/r. -/
theorem channel_share_deriv_reciprocal_temperature (x r a1 a2 a3 b1 b2 b3 p1 p2 p3 ks m : ℝ) (hx : 0 < x) (hr : 0 < r) (ha1 : 0 < a1)
    (ha2 : 0 < a2) (ha3 : 0 < a3) (hb1 : 0 < b1) (hb2 : 0 < b2) (hb3 : 0 < b3)
    (ep1 : p1 = a1 * exp ((-b1) * x / r)) (ep2 : p2 = a2 * exp ((-b2) * x / r))
    (ep3 : p3 = a3 * exp ((-b3) * x / r)) (eks : ks = p1 + p2 + p3)
    (em : m = (p1 * b1 + p2 * b2 + p3 * b3) / ks) :
    deriv (fun x ↦ a1 * exp ((-b1) * x / r) / (a1 * exp ((-b1) * x / r) + a2 * exp ((-b2) * x / r) + a3 * exp ((-b3) * x / r))) x = (-(p1 / ks)) * (b1 - m) / r := by
  subst em eks ep3 ep2 ep1
  have hder : HasDerivAt (fun x ↦ a1 * exp ((-b1) * x / r) / (a1 * exp ((-b1) * x / r) + a2 * exp ((-b2) * x / r) + a3 * exp ((-b3) * x / r))) _ x :=
    ((((hasDerivAt_id' _).const_mul (-b1)).div_const r).exp.const_mul a1).fun_div ((((((hasDerivAt_id' _).const_mul (-b1)).div_const r).exp.const_mul a1).fun_add ((((hasDerivAt_id' _).const_mul (-b2)).div_const r).exp.const_mul a2)).fun_add ((((hasDerivAt_id' _).const_mul (-b3)).div_const r).exp.const_mul a3)) (by positivity)
  rw [hder.deriv]
  field_simp
  ring

/-- For a wall and a gas-phase channel, the share-weighted variance of the two activation energies about their share-weighted mean is ww·(1 − ww)·(b2 − b1)², the product of the shares times the squared energy difference. -/
theorem two_channel_activation_energy_variance (x r a1 a2 b1 b2 p1 p2 ww : ℝ) (hx : 0 < x) (hr : 0 < r) (ha1 : 0 < a1) (ha2 : 0 < a2)
    (hb1 : 0 < b1) (hb2 : 0 < b2) (ep1 : p1 = a1 * exp ((-b1) * x / r))
    (ep2 : p2 = a2 * exp ((-b2) * x / r)) (eww : ww = p1 / (p1 + p2)) :
    ww * (b1 - (b1 * ww + b2 * (1 - ww))) ^ 2 + (1 - ww) * (b2 - (b1 * ww + b2 * (1 - ww))) ^ 2 = ww * (1 - ww) * (b2 - b1) ^ 2 := by
  subst eww ep2 ep1
  ring

/-- For a wall and a gas-phase channel at fixed temperature, the wall prefactor a1 times the derivative of the share-weighted mean activation energy with respect to a1 equals −(b2 − b1)·ww·(1 − ww). -/
theorem mean_activation_energy_sensitivity_to_wall_prefactor (x r a1 a2 b1 b2 p1 p2 ww : ℝ) (hx : 0 < x) (hr : 0 < r) (ha1 : 0 < a1) (ha2 : 0 < a2)
    (hb1 : 0 < b1) (hb2 : 0 < b2) (ep1 : p1 = a1 * exp ((-b1) * x / r))
    (ep2 : p2 = a2 * exp ((-b2) * x / r)) (eww : ww = p1 / (p1 + p2)) :
    a1 * deriv (fun a1 ↦ b1 * (a1 * exp ((-b1) * x / r) / (a1 * exp ((-b1) * x / r) + a2 * exp ((-b2) * x / r))) + b2 * (1 - a1 * exp ((-b1) * x / r) / (a1 * exp ((-b1) * x / r) + a2 * exp ((-b2) * x / r)))) a1 = (-(b2 - b1)) * ww * (1 - ww) := by
  subst eww ep2 ep1
  have hder : HasDerivAt (fun a1 ↦ b1 * (a1 * exp ((-b1) * x / r) / (a1 * exp ((-b1) * x / r) + a2 * exp ((-b2) * x / r))) + b2 * (1 - a1 * exp ((-b1) * x / r) / (a1 * exp ((-b1) * x / r) + a2 * exp ((-b2) * x / r)))) _ a1 :=
    ((((hasDerivAt_id' _).mul_const (exp ((-b1) * x / r))).fun_div (((hasDerivAt_id' _).mul_const (exp ((-b1) * x / r))).add_const (a2 * exp ((-b2) * x / r))) (by positivity)).const_mul b1).fun_add (((((hasDerivAt_id' _).mul_const (exp ((-b1) * x / r))).fun_div (((hasDerivAt_id' _).mul_const (exp ((-b1) * x / r))).add_const (a2 * exp ((-b2) * x / r))) (by positivity)).const_sub 1).const_mul b2)
  rw [hder.deriv]
  field_simp
  ring

end ApparentActivationEnergyOfParallelDecomposition
